import Mathlib

/-!
# Space charge and flat-band capacitance of an MOS capacitor

An insulator lies on a uniformly doped n-type semiconductor with nondegenerate carriers that obey Boltzmann statistics. The potential ψ is measured from the neutral bulk, and u = qψ/kT, with q the elementary charge. Nd is the density of carriers that respond to the potential: electrons plus holes in the bulk if the holes follow the signal, electrons alone if they do not. f is the electron share of Nd. Gp is the space charge density divided by −q·Nd. The function G(u) = f(eᵘ − 1 − u) + (1 − f)(e⁻ᵘ − 1 + u) is half the squared slope of u, with depth counted in Debye lengths.

Capacitances are per unit area. A is that of the insulator, B·√Nd that of the semiconductor at flat band, with B = q√(ε/kT) and ε the semiconductor permittivity. Cser is the capacitance of the two in series.
-/

open Real

namespace SpaceChargeAndFlatBandCapacitance

/-- The derivative of G with respect to the reduced potential u is Gp, the space charge density in units of −q·Nd. -/
theorem deriv_field_function_eq_reduced_charge (u f Gp : ℝ) (hf : 0 < f) (eGp : Gp = f * (exp u - 1) - (1 - f) * (exp (-u) - 1)) :
    deriv (fun u ↦ f * (exp u - 1 - u) + (1 - f) * (exp (-u) - 1 + u)) u = Gp := by
  subst eGp
  have hder : HasDerivAt (fun u ↦ f * (exp u - 1 - u) + (1 - f) * (exp (-u) - 1 + u)) _ u :=
    ((((hasDerivAt_id' _).exp.sub_const 1).fun_sub (hasDerivAt_id' _)).const_mul f).fun_add ((((hasDerivAt_id' _).fun_neg.exp.sub_const 1).fun_add (hasDerivAt_id' _)).const_mul (1 - f))
  rw [hder.deriv]
  ring

/-- With A and B held fixed, the logarithmic derivative of the flat-band capacitance with respect to ln Nd equals the flat-band capacitance divided by twice the semiconductor capacitance. -/
theorem log_deriv_flat_band_capacitance_carrier_density (A B Nd Cser : ℝ) (hA : 0 < A) (hB : 0 < B) (hNd : 0 < Nd)
    (eCser : Cser = 1 / (1 / A + 1 / (B * √Nd))) :
    Nd * deriv (fun Nd ↦ 1 / (1 / A + 1 / (B * √Nd))) Nd / Cser = Cser / (2 * B * √Nd) := by
  subst eCser
  have hder : HasDerivAt (fun Nd ↦ 1 / (1 / A + 1 / (B * √Nd))) _ Nd :=
    (hasDerivAt_const _ 1).fun_div (((hasDerivAt_const _ 1).fun_div (((hasDerivAt_id' _).sqrt (by positivity)).const_mul B) (by positivity)).const_add (1 / A)) (by positivity)
  rw [hder.deriv]
  field_simp
  rw [Real.sq_sqrt (by positivity)]
  ring

end SpaceChargeAndFlatBandCapacitance
